import Mathlib

/-!
# Gas pressure in a sealed cavity at a SiC/SiO₂ interface

In a sealed cavity between pure SiC and pure SiO₂, the reaction SiC + 2 SiO₂ ⇌ 3 SiO(g) + CO(g) produces an ideal gas mixture at fixed temperature T. Both condensed phases remain present, and their volumes are neglected. The symbol k is the dimensionless equilibrium constant, p° = 1 bar is the standard pressure, and log is the natural logarithm.

Let y = p_CO/p°. In an initially gas-free cavity p_SiO/p° = 3y, so the reaction quotient is 27y⁴. The derivative of the Helmholtz energy with respect to the extent of reaction, at fixed volume, is then RT·log(27y⁴/k), with R the gas constant.

Let s = p_SiO/p°. For any gas composition in equilibrium with both condensed phases, p_CO/p° = k/s³. Along this coexistence line the total pressure divided by p° is s + k/s³.
-/

open Real

namespace GasPressureInASealedCavity

/-- For positive k and y, the logarithm of the reaction quotient 27y⁴ divided by the equilibrium constant k has derivative 4/y with respect to the scaled CO pressure y. -/
theorem deriv_log_reaction_quotient_over_equilibrium_constant (k y : ℝ) (hk : 0 < k) (hy : 0 < y) :
    deriv (fun y ↦ log (27 * y ^ 4 / k)) y = 4 / y := by
  have hder : HasDerivAt (fun y ↦ log (27 * y ^ 4 / k)) _ y :=
    ((((hasDerivAt_id' _).fun_pow 4).const_mul 27).div_const k).log (by positivity)
  rw [hder.deriv]
  field_simp
  ring

/-- For positive k and s, the scaled total pressure s + k/s³ along the SiC/SiO₂ coexistence line has derivative 1 − 3k/s⁴ with respect to the scaled SiO pressure s. -/
theorem deriv_total_pressure_along_coexistence_line (k s : ℝ) (hk : 0 < k) (hs : 0 < s) :
    deriv (fun s ↦ s + k / s ^ 3) s = 1 - 3 * k / s ^ 4 := by
  have hder : HasDerivAt (fun s ↦ s + k / s ^ 3) _ s :=
    (hasDerivAt_id' _).fun_add ((hasDerivAt_const _ k).fun_div ((hasDerivAt_id' _).fun_pow 3) (by positivity))
  rw [hder.deriv]
  field_simp
  ring

end GasPressureInASealedCavity
